import Mathlib

/-!
# Weighted-density approximation: coefficients for the uniform and weakly modulated electron gas

Consider non-interacting, spin-unpolarized electrons in Hartree atomic units. The uniform gas has Fermi wave number k, density n₀ = k³/(3π²) and density matrix n₀g(ks), where g(ks) averages plane waves at separation s over the Fermi ball of volume 4πk³/3.

For a weakly modulated density n = n₀(1 + ε cos q·r), let eta = q/(2k) and define F by writing the mean kinetic energy per volume as n₀k²[3/10 + ε²F/12 + o(ε²)]. Two second-order energies per volume are taken as given. The von Weizsäcker term of the weighted-density approximation contributes n₀ε²q²/16. The exact second-order kinetic energy is −n₀²ε²/(4χ₀), with Lindhard response χ₀ = −ka/π². Here a is the value of the dimensionless Lindhard function f(eta), treated simply as a positive number. The theorems verify algebraic steps for these coefficients.
-/

open Real

namespace WeightedDensityApproximationCoefficientsForThe

/-- For k > 0, (2π)³ divided by the Fermi-ball volume 4πk³/3 equals 6π²/k³, the prefactor in the Fourier transform of g². -/
theorem fourier_prefactor_from_fermi_ball_volume (k : ℝ) (hk : 0 < k) :
    (2 * π) ^ 3 / (4 * π * k ^ 3 / 3) = 6 * π ^ 2 / k ^ 3 := by
  field_simp
  ring

/-- For positive k and eta, with q = 2k·eta, the von Weizsäcker contribution 12q²/(16k²) to F equals 3·eta². -/
theorem von_weizsaecker_coefficient_eq_three_eta_sq (k eta : ℝ) (hk : 0 < k) (heta : 0 < eta) :
    12 * (2 * k * eta) ^ 2 / (16 * k ^ 2) = 3 * eta ^ 2 := by
  field_simp
  ring

/-- For positive k and a, with n₀ = k³/(3π²) and −χ₀ = ka/π², the coefficient −n₀²/(4χ₀) of ε² in the kinetic energy per volume equals n₀k²/(12a). -/
theorem lindhard_second_order_energy_coefficient (k a : ℝ) (hk : 0 < k) (ha : 0 < a) :
    (k ^ 3 / (3 * π ^ 2)) ^ 2 / (4 * k * a / π ^ 2) = k ^ 3 / (3 * π ^ 2) * k ^ 2 / (12 * a) := by
  field_simp
  ring

end WeightedDensityApproximationCoefficientsForThe
